import Mathlib

/-!
# Elastic interaction of lithium interstitials in an isotropic host

Lithium interstitials dilate a linear elastic, isotropic host at small strains. The body is free of surface traction, and the elastic constants do not depend on the composition c, the number of lithium atoms per host atom. Averaged over independent, uniformly distributed interstitial positions, the elastic chemical potential is −(gam·Kb·v²/Om)·c, up to a constant.

Kb is the bulk modulus, G the shear modulus, nu Poisson's ratio and M the longitudinal modulus, the ratio of stress to strain along one axis when the transverse strains are zero. Y is the biaxial modulus, Young's modulus divided by 1 − nu. n is the number of interstitials, Om the host volume per host atom, v the volume change of the free body per interstitial, and eta its linear expansion per unit c. gam is the fraction of v that comes from the image field of the free surfaces.
-/

open Real

namespace ElasticInteractionOfLithiumInterstitialsIn

/-- The longitudinal modulus Kb + 4G/3 equals 3·Kb·(1 − nu)/(1 + nu) when the shear modulus is expressed through the bulk modulus and Poisson's ratio. -/
theorem longitudinal_modulus_from_bulk_modulus_and_poisson_ratio (Kb nu G M : ℝ) (hKb : 0 < Kb) (hnu : 0 < nu)
    (eG : G = 3 * Kb * (1 - 2 * nu) / (2 * (1 + nu))) (eM : M = Kb + 4 * G / 3) :
    M = 3 * Kb * (1 - nu) / (1 + nu) := by
  subst eM eG
  field_simp
  ring

/-- Adding one interstitial to n interstitials raises the number of pairs by n. -/
theorem pairs_added_by_one_interstitial (n : ℝ) (hn : 0 < n) :
    (n + 1) * n / 2 - n * (n - 1) / 2 = n := by
  ring

/-- The coefficient gam·Kb·v²/Om of the elastic attraction in the free body equals 2·eta²·Y·Om when v = 3·eta·Om. -/
theorem free_body_attraction_coefficient_from_biaxial_modulus (Kb eta Om nu Y gam v : ℝ) (hKb : 0 < Kb) (heta : 0 < eta) (hOm : 0 < Om) (hnu : 0 < nu)
    (hne : 1 - nu ≠ 0) (hne1 : 3 * (1 - nu) ≠ 0) (eY : Y = 3 * Kb * (1 - 2 * nu) / (1 - nu))
    (egam : gam = 2 * (1 - 2 * nu) / (3 * (1 - nu))) (ev : v = 3 * eta * Om) :
    gam * Kb * v ^ 2 / Om = 2 * eta ^ 2 * Y * Om := by
  subst ev egam eY
  field_simp

end ElasticInteractionOfLithiumInterstitialsIn
